import Mathlib

/-!
# Pad capacitance and gate width in the cutoff frequency of a HEMT

A high-electron-mobility transistor has its external drain shorted to its external source, and no series gate resistance. At low frequency the ratio of gate to drain current is sτ, with s = jω; extrapolated to unit magnitude, this gives the cutoff frequency 1/(2πτ).

The intrinsic transistor has transconductance g, output conductance d, gate–source capacitance a and gate–drain capacitance b. The source and drain series resistances are r1 and r2. Without a pad, the delay τ is (a + b)/g · (1 + d(r1 + r2)) + b(r1 + r2). A capacitance p from gate pad to source terminal adds p((1 + d(r1 + r2))/g + r1).

x is the added delay divided by the delay without the pad, so the pad multiplies the cutoff frequency by 1/(1 + x). n is the factor by which the gate width is multiplied at fixed p: g, d, a and b are multiplied by n, r1 and r2 divided by n.
-/

open Real

namespace PadCapacitanceAndGateWidthIn

/-- The derivative of the cutoff frequency ratio 1/(1 + x) with respect to the relative added delay x is −1/(1 + x)². -/
theorem deriv_cutoff_frequency_ratio (x : ℝ) (hx : 0 < x) :
    deriv (fun x ↦ 1 / (1 + x)) x = (-1) / (1 + x) ^ 2 := by
  have hder : HasDerivAt (fun x ↦ 1 / (1 + x)) _ x :=
    (hasDerivAt_const _ 1).fun_div ((hasDerivAt_id' _).const_add 1) (by positivity)
  rw [hder.deriv]
  ring

/-- The cutoff frequency ratio 1/(1 + x) minus its linear form 1 − x equals x²/(1 + x). -/
theorem cutoff_frequency_ratio_sub_linear_form (x : ℝ) (hx : 0 < x) :
    1 / (1 + x) - (1 - x) = x ^ 2 / (1 + x) := by
  field_simp
  ring

/-- The delay without the pad is unchanged when the gate width is multiplied by n. -/
theorem delay_without_pad_independent_of_width (g d a b r1 r2 n : ℝ) (hg : 0 < g) (hd : 0 < d) (ha : 0 < a) (hb : 0 < b) (hr1 : 0 < r1)
    (hr2 : 0 < r2) (hn : 0 < n) :
    (n * a + n * b) / (n * g) * (1 + n * d * (r1 / n + r2 / n)) + n * b * (r1 / n + r2 / n) = (a + b) / g * (1 + d * (r1 + r2)) + b * (r1 + r2) := by
  field_simp

/-- The delay added by a fixed pad capacitance is divided by n when the gate width is multiplied by n. -/
theorem pad_delay_inversely_proportional_to_width (g d p r1 r2 n : ℝ) (hg : 0 < g) (hd : 0 < d) (hp : 0 < p) (hr1 : 0 < r1) (hr2 : 0 < r2)
    (hn : 0 < n) :
    p * ((1 + n * d * (r1 / n + r2 / n)) / (n * g) + r1 / n) = p * ((1 + d * (r1 + r2)) / g + r1) / n := by
  field_simp

end PadCapacitanceAndGateWidthIn
